import Mathlib

/-!
# Site occupancy of Ti in B2 NiAl from channelling X-ray ratios (ALCHEMI)

In B2 NiAl, a fraction cs of Ti occupies Ni sites, the rest Al sites. RAs, RBs, RXs are the channelling-to-random X-ray count ratios of Ni, Al, Ti. Assuming localised ionisation, depth-independent occupancies, no host antisites and no absorption, a two-beam model gives the premises RAs = 1+ms, RBs = 1−ms, RXs = 1+(2cs−1)ms, with depth-averaged contrast ms (also mS). The inferred fraction is (RXs−RBs)/(RAs−RBs).

With lattice parameter a, gs = 1/a, reciprocal electron wavelength Ks, glancing angle th and extinction distance xs, the tilt parameter is w = xs·gs·(th−gs/(2Ks)), and q = √(1+w²). T and tau are π/xs times thickness and depth, respectively.

Further, ds shifts one ratio; Ds is the unshifted RAs−RBs; fs = exp(−2π²σ²/a²) describes Al ionisation spread over a Gaussian of rms width σ; ps is the fraction of Ni on Al sites; al and be are a common scale and offset.
-/

open Real

namespace SiteOccupancyOfTiInB

/-- The squared transverse wavenumber (Ks·th)² of the incident beam minus that of the diffracted beam, (gs − Ks·th)², multiplied by xs/Ks, equals twice the tilt parameter w. -/
theorem transverse_wavenumber_mismatch_eq_twice_tilt (gs Ks th xs : ℝ) (hgs : 0 < gs) (hKs : 0 < Ks) (hth : 0 < th) (hxs : 0 < xs) :
    (-xs) * ((gs - Ks * th) ^ 2 - (Ks * th) ^ 2) / Ks = 2 * xs * gs * (th - gs / (2 * Ks)) := by
  field_simp
  ring

/-- The two-beam Ti ratio equals the mean of the Ni and Al ratios with weights cs and 1 − cs. -/
theorem ti_ratio_eq_weighted_mean_of_host_ratios (cs ms RAs RBs RXs : ℝ) (hcs : 0 < cs) (hms : 0 < ms) (eRAs : RAs = 1 + ms)
    (eRBs : RBs = 1 - ms) (eRXs : RXs = 1 + (2 * cs - 1) * ms) :
    cs * RAs + (1 - cs) * RBs = RXs := by
  subst eRXs eRBs eRAs
  ring

/-- For any positive contrast ms, the fraction inferred from the three two-beam ratios equals the true fraction cs. -/
theorem inferred_fraction_eq_true_fraction (cs ms RAs RBs RXs : ℝ) (hcs : 0 < cs) (hms : 0 < ms) (hne : RAs - RBs ≠ 0)
    (eRAs : RAs = 1 + ms) (eRBs : RBs = 1 - ms) (eRXs : RXs = 1 + (2 * cs - 1) * ms) :
    (RXs - RBs) / (RAs - RBs) = cs := by
  subst eRXs eRBs eRAs
  field_simp
  ring

/-- For positive contrast ms, a positive error ds in the Ti ratio alone raises the inferred fraction by ds/(2ms). -/
theorem inferred_fraction_shift_from_ti_ratio_error (cs ds ms RAs RBs RXs : ℝ) (hcs : 0 < cs) (hds : 0 < ds) (hms : 0 < ms)
    (hne : RAs - RBs ≠ 0) (eRAs : RAs = 1 + ms) (eRBs : RBs = 1 - ms)
    (eRXs : RXs = 1 + (2 * cs - 1) * ms) :
    (RXs + ds - RBs) / (RAs - RBs) - cs = ds / (2 * ms) := by
  subst eRXs eRBs eRAs
  field_simp
  ring

/-- At the Bragg angle (w = 0), the two-beam expression for the intensity on the Ni planes equals 1 at every depth. -/
theorem intensity_on_ni_planes_eq_one_at_bragg_angle (tau : ℝ) (htau : 0 < tau) (hne : (√(1 + 0 ^ 2)) ^ 2 ≠ 0) (hne1 : √(1 + 0 ^ 2) ≠ 0) :
    1 - 2 * 0 / (√(1 + 0 ^ 2)) ^ 2 * (sin (√(1 + 0 ^ 2) * tau)) ^ 2 * cos 0 - sin (2 * √(1 + 0 ^ 2) * tau) * sin 0 / √(1 + 0 ^ 2) = 1 := by
  norm_num

/-- At the Bragg angle (w = 0), the two-beam expression for the intensity on the Al planes, half a lattice parameter from the Ni planes, equals 1 at every depth. -/
theorem intensity_on_al_planes_eq_one_at_bragg_angle (tau : ℝ) (htau : 0 < tau) (hne : (√(1 + 0 ^ 2)) ^ 2 ≠ 0) (hne1 : √(1 + 0 ^ 2) ≠ 0) :
    1 - 2 * 0 / (√(1 + 0 ^ 2)) ^ 2 * (sin (√(1 + 0 ^ 2) * tau)) ^ 2 * cos π - sin (2 * √(1 + 0 ^ 2) * tau) * sin π / √(1 + 0 ^ 2) = 1 := by
  norm_num

/-- The depth-averaged contrast mS = −(w/q²)[1 − sin(2qT)/(2qT)] changes sign and keeps its size when w is replaced by −w at the same thickness. -/
theorem contrast_is_odd_in_tilt (T w q mS : ℝ) (hT : 0 < T) (hne : q ^ 2 ≠ 0) (hne1 : 2 * q * T ≠ 0)
    (hne2 : (√(1 + (-w) ^ 2)) ^ 2 ≠ 0) (hne3 : 2 * √(1 + (-w) ^ 2) * T ≠ 0)
    (eq : q = √(1 + w ^ 2)) (emS : mS = (-w) / q ^ 2 * (1 - sin (2 * q * T) / (2 * q * T))) :
    (-(-w)) / (√(1 + (-w) ^ 2)) ^ 2 * (1 - sin (2 * √(1 + (-w) ^ 2) * T) / (2 * √(1 + (-w) ^ 2) * T)) = -mS := by
  subst emS eq
  ring

/-- When the Al ratio alone rises by ds ≠ Ds, the inferred fraction (cs·Ds − ds)/(Ds − ds) differs from cs by −(1 − cs)·ds/(Ds − ds). -/
theorem inferred_fraction_shift_from_al_ratio_shift (Ds cs ds : ℝ) (hDs : 0 < Ds) (hcs : 0 < cs) (hds : 0 < ds) (hne : Ds - ds ≠ 0) :
    (cs * Ds - ds) / (Ds - ds) - cs = (-(1 - cs)) * ds / (Ds - ds) := by
  field_simp
  ring

/-- If delocalised ionisation makes the Al ratio 1 − fs·ms, the inferred fraction differs from cs by −(1 − cs)(1 − fs)/(1 + fs), whatever the positive contrast ms. -/
theorem inferred_fraction_shift_from_delocalised_al_ionisation (cs fs ms RAs RXs : ℝ) (hcs : 0 < cs) (hfs : 0 < fs) (hms : 0 < ms)
    (hne : RAs - (1 - fs * ms) ≠ 0) (eRAs : RAs = 1 + ms)
    (eRXs : RXs = 1 + (2 * cs - 1) * ms) :
    (RXs - (1 - fs * ms)) / (RAs - (1 - fs * ms)) - cs = (-(1 - cs)) * (1 - fs) / (1 + fs) := by
  subst eRXs eRAs
  grind

/-- With the Al ratio 1 − fs·ms and positive contrast ms, the inferred fraction equals (2cs − 1 + fs)/(1 + fs). -/
theorem inferred_fraction_with_delocalised_al_ionisation (cs fs ms RAs RXs : ℝ) (hcs : 0 < cs) (hfs : 0 < fs) (hms : 0 < ms)
    (hne : RAs - (1 - fs * ms) ≠ 0) (eRAs : RAs = 1 + ms)
    (eRXs : RXs = 1 + (2 * cs - 1) * ms) :
    (RXs - (1 - fs * ms)) / (RAs - (1 - fs * ms)) = (2 * cs - 1 + fs) / (1 + fs) := by
  subst eRXs eRAs
  grind

/-- If a fraction ps ≠ 1 of the Ni atoms sits on Al sites, so that the Ni ratio becomes (1 − ps)·RAs + ps·RBs, the inferred fraction at positive contrast is cs/(1 − ps). -/
theorem inferred_fraction_with_ni_antisites (cs ps ms RAs RBs RXs : ℝ) (hcs : 0 < cs) (hps : 0 < ps) (hms : 0 < ms)
    (hne : (1 - ps) * RAs + ps * RBs - RBs ≠ 0) (hne1 : 1 - ps ≠ 0) (eRAs : RAs = 1 + ms)
    (eRBs : RBs = 1 - ms) (eRXs : RXs = 1 + (2 * cs - 1) * ms) :
    (RXs - RBs) / ((1 - ps) * RAs + ps * RBs - RBs) = cs / (1 - ps) := by
  subst eRXs eRBs eRAs
  grind

/-- If all three ratios undergo the same map R → al·R + be with positive al and be, the inferred fraction at positive contrast still equals cs. -/
theorem inferred_fraction_invariant_under_common_affine_map (al be cs ms RAs RBs RXs : ℝ) (hal : 0 < al) (hbe : 0 < be) (hcs : 0 < cs) (hms : 0 < ms)
    (hne : al * RAs + be - (al * RBs + be) ≠ 0) (eRAs : RAs = 1 + ms) (eRBs : RBs = 1 - ms)
    (eRXs : RXs = 1 + (2 * cs - 1) * ms) :
    (al * RXs + be - (al * RBs + be)) / (al * RAs + be - (al * RBs + be)) = cs := by
  subst eRXs eRBs eRAs
  field_simp
  ring

end SiteOccupancyOfTiInB
